import Mathlib

/-!
# The Zhao–Morrison–Parr penalty: excess-energy bound, completed square and linearised error

The Zhao–Morrison–Parr method obtains the exchange-correlation potential (source charge q_xc) of an N-electron ground-state density n₀ by minimising an energy W containing the penalty λ‖f‖²/2. Here f = n−n₀, and ‖·‖ is the norm of the Coulomb product D. Put g = q_xc+n₀/N and mm = μ = λ+1−1/N. Relative to the target state, W is Δ−D(g,f)+μ‖f‖²/2, where dl = Δ is the excess Kohn–Sham energy. The minimiser obeys Δ ≤ ‖g‖‖f‖−μ‖f‖².

In the theorems on this bound, g1 is ‖g‖ and r is ‖f‖. In the completed square, u1, u2 and g1, g2 are Coulomb-orthonormal components of f and g. In the linearised equation (A+μG/4)z = Gc/4 for one mode with density b, z and g1=c are the coefficients of b in f and g, u1=G=‖b‖², and u2=A is the unoccupied–occupied level difference. All parameters are positive.
-/

open Real

namespace TheZhaoMorrisonParrPenaltyExcess

/-- The bound ‖g‖r − μr² on the excess energy has zero derivative with respect to the density-error norm r at r = ‖g‖/(2μ). -/
theorem excess_energy_bound_stationary_point (g1 mm : ℝ) (hg1 : 0 < g1) (hmm : 0 < mm) :
    deriv (fun r ↦ g1 * r - mm * r ^ 2) (g1 / (2 * mm)) = 0 := by
  have hder : HasDerivAt (fun r ↦ g1 * r - mm * r ^ 2) _ (g1 / (2 * mm)) :=
    ((hasDerivAt_id' _).const_mul g1).fun_sub (((hasDerivAt_id' _).fun_pow 2).const_mul mm)
  rw [hder.deriv]
  grind

/-- At r = ‖g‖/(2μ), the bound ‖g‖r − μr² takes the value ‖g‖²/(4μ). -/
theorem excess_energy_bound_value_at_stationary_point (g1 mm : ℝ) (hg1 : 0 < g1) (hmm : 0 < mm) :
    g1 * (g1 / (2 * mm)) - mm * (g1 / (2 * mm)) ^ 2 = g1 ^ 2 / (4 * mm) := by
  field_simp
  ring

/-- For f and g with two Coulomb-orthonormal components each, multiplying the energy difference Δ − D(g,f) + μ‖f‖²/2 by 2μ and adding ‖g‖² gives 2μΔ + ‖μf − g‖². -/
theorem penalised_energy_completed_square (u1 u2 g1 g2 mm dl : ℝ) (hu1 : 0 < u1) (hu2 : 0 < u2) (hg1 : 0 < g1) (hg2 : 0 < g2)
    (hmm : 0 < mm) (hdl : 0 < dl) :
    2 * mm * (dl - (u1 * g1 + u2 * g2) + mm * (u1 ^ 2 + u2 ^ 2) / 2) + g1 ^ 2 + g2 ^ 2 = 2 * mm * dl + (mm * u1 - g1) ^ 2 + (mm * u2 - g2) ^ 2 := by
  ring

/-- For the single-mode amplitude z = Gc/(4A + μG) of the linearised problem, the residual μz − c equals −c/(1 + μκ), with κ = G/(4A). -/
theorem linearised_single_mode_residual (u1 u2 g1 mm : ℝ) (hu1 : 0 < u1) (hu2 : 0 < u2) (hg1 : 0 < g1) (hmm : 0 < mm) :
    mm * u1 * g1 / (4 * u2 + mm * u1) - g1 = (-g1) / (1 + mm * u1 / (4 * u2)) := by
  field_simp
  ring

end TheZhaoMorrisonParrPenaltyExcess
